import Mathlib

/-!
# Surface stress and solvation pressure in adsorption-induced strain

An adsorbate strains a solid at fixed temperature. Two geometries are considered.

The first is a flat plate with two equal adsorbing faces. Its linear strain el is the same in both in-plane directions. At fixed chemical potential, the surface free energy per unit of actual area is g0 + g1·el, so g1 is its derivative with respect to el. The surface stress at el = 0 is g0 + g1/2.

The second is a slit pore of width H, filled from an ideal vapour of pressure P by Langmuir adsorption. It has H/v sites per unit pore area, where v is the volume per molecule of the pore liquid, and the affinity K(H) depends on the width. At the width of the empty pore, y = K·P and s = −d ln K/d ln H. The solvation pressure there, in units of k_B·T/v, is ln(1 + y) − s·y/(1 + y).
-/

open Real

namespace SurfaceStressAndSolvationPressureIn

/-- The surface free energy of the two faces, per unit initial area of the plate, has at zero strain a derivative with respect to the linear strain equal to four times the surface stress g0 + g1/2. -/
theorem deriv_surface_energy_at_zero_strain_eq_four_mul_surface_stress (g0 g1 : ℝ) :
    deriv (fun el ↦ 2 * (1 + el) ^ 2 * (g0 + g1 * el)) 0 = 4 * (g0 + g1 / 2) := by
  have hder : HasDerivAt (fun el ↦ 2 * (1 + el) ^ 2 * (g0 + g1 * el)) _ 0 :=
    ((((hasDerivAt_id' _).const_add 1).fun_pow 2).const_mul 2).fun_mul (((hasDerivAt_id' _).const_mul g1).const_add g0)
  rw [hder.deriv]
  ring

/-- For positive y and s, the derivative of the solvation pressure, in units of k_B·T/v, with respect to y is (1 + y − s)/(1 + y)². -/
theorem deriv_reduced_solvation_pressure (y s : ℝ) (hy : 0 < y) (hs : 0 < s) :
    deriv (fun y ↦ log (1 + y) - s * y / (1 + y)) y = (1 + y - s) / (1 + y) ^ 2 := by
  have hder : HasDerivAt (fun y ↦ log (1 + y) - s * y / (1 + y)) _ y :=
    (((hasDerivAt_id' _).const_add 1).log (by positivity)).fun_sub (((hasDerivAt_id' _).const_mul s).fun_div ((hasDerivAt_id' _).const_add 1) (by positivity))
  rw [hder.deriv]
  field_simp
  ring

end SurfaceStressAndSolvationPressureIn
